import Mathlib

/-!
# Reaction lines at a degenerate invariant point and the oxidation of iron

At an invariant point where phases of fixed composition coexist, two independent reactions D and K have zero Gibbs energy. SD and VD are the entropy and volume changes of D, SK and VK those of K, all held constant. The parameter s measures a displacement from the point, with temperature change VD·s and pressure change SD·s.

The example is the oxidation of α-Fe or γ-Fe to FeO by ideal O₂ gas at p = P/(1 bar), with Gibbs energies of the solids independent of pressure. At temperature T, forming one mole of FeO from α-Fe and O₂ at 1 bar has the Gibbs energy −qq + ss·T. The molar Gibbs energy of γ-Fe minus that of α-Fe is LL·(1 − T/Tₜ), where Tₜ is their transition temperature. RR is the gas constant, u = 1/T and ut = 1/Tₜ.
-/

open Real

namespace ReactionLinesAtADegenerateInvariant

/-- On the line where α-Fe, FeO and O₂ gas coexist, the derivative of ln p with respect to 1/T is −2·qq/RR. -/
theorem alpha_iron_oxidation_line_slope (qq ss RR u : ℝ) (hqq : 0 < qq) (hss : 0 < ss) (hRR : 0 < RR) (hu : 0 < u) :
    deriv (fun u ↦ (-2) * (qq - ss / u) * u / RR) u = (-2) * qq / RR := by
  have hder : HasDerivAt (fun u ↦ (-2) * (qq - ss / u) * u / RR) _ u :=
    (((((hasDerivAt_const _ ss).fun_div (hasDerivAt_id' _) (by positivity)).const_sub qq).const_mul (-2)).fun_mul (hasDerivAt_id' _)).div_const RR
  rw [hder.deriv]
  field_simp
  ring

/-- On the line where γ-Fe, FeO and O₂ gas coexist, the derivative of ln p with respect to 1/T is −2·(qq + LL)/RR. -/
theorem gamma_iron_oxidation_line_slope (qq LL ss RR u ut : ℝ) (hqq : 0 < qq) (hLL : 0 < LL) (hss : 0 < ss) (hRR : 0 < RR)
    (hu : 0 < u) (hut : 0 < ut) :
    deriv (fun u ↦ (-2) * (qq + LL * (1 - ut / u) - ss / u) * u / RR) u = (-2) * (qq + LL) / RR := by
  have hder : HasDerivAt (fun u ↦ (-2) * (qq + LL * (1 - ut / u) - ss / u) * u / RR) _ u :=
    ((((((((hasDerivAt_const _ ut).fun_div (hasDerivAt_id' _) (by positivity)).const_sub 1).const_mul LL).const_add qq).fun_sub ((hasDerivAt_const _ ss).fun_div (hasDerivAt_id' _) (by positivity))).const_mul (-2)).fun_mul (hasDerivAt_id' _)).div_const RR
  rw [hder.deriv]
  field_simp
  ring

end ReactionLinesAtADegenerateInvariant
